import Mathlib

/-!
# Voltage–current loop of a memristor with quadratic resistance

A memristor has the resistance r0 − r1·q + r2·q² at the charge q, where the time derivative of q is the current. It carries the current J·sin(om·t), with amplitude J and angular frequency om, at time t. The charge at time zero is p, which is also the least charge of the cycle; pc is the middle charge and pe the greatest. All of J, om, p, r0, r1 and r2 are positive.

At time t the charge is qt and the voltage vt; slope is the derivative of voltage with respect to current along the loop. The resistances at p and pe are mnear and mfar, and g is the derivative of resistance with respect to charge at pc. The ratio of current to J is s, taken positive. At this current, qu and vu are charge and voltage on the branch of rising current, qd and vd those on the branch of falling current.
-/

open Real

namespace VoltageCurrentLoopOfAMemristor

/-- The voltage at time −t is the negative of the voltage at time t. -/
theorem voltage_odd_in_time (J om p r0 r1 r2 t qt vt : ℝ) (hJ : 0 < J) (hom : 0 < om) (hp : 0 < p) (hr0 : 0 < r0)
    (hr1 : 0 < r1) (hr2 : 0 < r2) (eqt : qt = p + J / om * (1 - cos (om * t)))
    (evt : vt = (r0 - r1 * qt + r2 * qt ^ 2) * J * sin (om * t)) :
    (r0 - r1 * (p + J / om * (1 - cos (om * (-t)))) + r2 * (p + J / om * (1 - cos (om * (-t)))) ^ 2) * J * sin (om * (-t)) = -vt := by
  subst evt eqt
  norm_num

/-- Where the current has a nonzero time derivative, the slope of the loop is the resistance at the present charge plus the derivative of resistance with respect to charge times (J/om)·sin²(om·t)/cos(om·t). -/
theorem loop_slope_eq_resistance_add_correction (J om p r0 r1 r2 t qt slope : ℝ) (hJ : 0 < J) (hom : 0 < om) (hp : 0 < p) (hr0 : 0 < r0)
    (hr1 : 0 < r1) (hr2 : 0 < r2) (hne : deriv (fun t ↦ J * sin (om * t)) t ≠ 0)
    (hne1 : cos (om * t) ≠ 0) (eqt : qt = p + J / om * (1 - cos (om * t)))
    (eslope : slope = deriv (fun t ↦ (r0 - r1 * (p + J / om * (1 - cos (om * t))) + r2 * (p + J / om * (1 - cos (om * t))) ^ 2) * J * sin (om * t)) t / deriv (fun t ↦ J * sin (om * t)) t) :
    slope = r0 - r1 * qt + r2 * qt ^ 2 + ((-r1) + 2 * r2 * qt) * (J / om) * (sin (om * t)) ^ 2 / cos (om * t) := by
  subst eslope eqt
  have hder1 : HasDerivAt (fun t ↦ (r0 - r1 * (p + J / om * (1 - cos (om * t))) + r2 * (p + J / om * (1 - cos (om * t))) ^ 2) * J * sin (om * t)) _ t :=
    (((((((((hasDerivAt_id' _).const_mul om).cos.const_sub 1).const_mul (J / om)).const_add p).const_mul r1).const_sub r0).fun_add (((((((hasDerivAt_id' _).const_mul om).cos.const_sub 1).const_mul (J / om)).const_add p).fun_pow 2).const_mul r2)).mul_const J).fun_mul ((hasDerivAt_id' _).const_mul om).sin
  have hder2 : HasDerivAt (fun t ↦ J * sin (om * t)) _ t :=
    ((hasDerivAt_id' _).const_mul om).sin.const_mul J
  rw [hder1.deriv, hder2.deriv]
  grind

/-- The resistance at the greatest charge minus that at the least charge equals g times the charge range 2·J/om. -/
theorem resistance_difference_at_extreme_charges (J om p r0 r1 r2 pc g pe mfar mnear : ℝ) (hJ : 0 < J) (hom : 0 < om) (hp : 0 < p)
    (hr0 : 0 < r0) (hr1 : 0 < r1) (hr2 : 0 < r2) (epc : pc = p + J / om)
    (eg : g = (-r1) + 2 * r2 * pc) (epe : pe = p + 2 * J / om)
    (emfar : mfar = r0 - r1 * pe + r2 * pe ^ 2) (emnear : mnear = r0 - r1 * p + r2 * p ^ 2) :
    mfar - mnear = 2 * g * J / om := by
  subst emnear emfar epe eg epc
  ring

/-- At the same current J·s, the voltage on the falling branch minus that on the rising branch is the resistance difference mfar − mnear times J·s·√(1 − s²). -/
theorem voltage_gap_between_branches (J om p r0 r1 r2 s pe mfar mnear qd vd qu vu : ℝ) (hJ : 0 < J) (hom : 0 < om)
    (hp : 0 < p) (hr0 : 0 < r0) (hr1 : 0 < r1) (hr2 : 0 < r2) (hs : 0 < s)
    (epe : pe = p + 2 * J / om) (emfar : mfar = r0 - r1 * pe + r2 * pe ^ 2)
    (emnear : mnear = r0 - r1 * p + r2 * p ^ 2) (eqd : qd = pe - J / om * (1 - √(1 - s ^ 2)))
    (evd : vd = J * s * (r0 - r1 * qd + r2 * qd ^ 2))
    (equ : qu = p + J / om * (1 - √(1 - s ^ 2)))
    (evu : vu = J * s * (r0 - r1 * qu + r2 * qu ^ 2)) :
    vd - vu = (mfar - mnear) * J * s * √(1 - s ^ 2) := by
  subst evu equ evd eqd emnear emfar epe
  ring

end VoltageCurrentLoopOfAMemristor
